import Mathlib

/-!
# Temperature profile and lead losses of a thermo-optic heater

A heater, its waveguide and cladding form one bar of length Ls, occupying −Ls/2 ≤ x ≤ Ls/2, with steady temperature rise θ(x) above the substrate. The power Ps is dissipated uniformly. Heat leaks sideways at the rate gs·θ per unit length and flows axially at the rate −K·dθ/dx, with gs and K positive constants. The thermal decay length is ell = √(K/gs), so K = gs·ell², and v = Ls/(2·ell) is the half-length in decay lengths.

The heat balance K·θ″ − gs·θ + Ps/Ls = 0 has the even solutions θ(x) = Ps/(gs·Ls)·(1 − B·cosh(x/ell)). The cold-end profile, for leads that hold both ends at θ = 0, has 1/B = cosh v. The finite-conductance profile, for leads that join each end to the substrate through a thermal conductance Gs, has 1/B = cosh v + (gs·ell/Gs)·sinh v.
-/

open Real

namespace TemperatureProfileAndLeadLossesOf

/-- The temperature rise of the cold-end profile is zero at the end x = Ls/2. The equation is written with Ps added to both sides. -/
theorem cold_end_profile_vanishes_at_end (ell Ls gs Ps : ℝ) (hell : 0 < ell) (hLs : 0 < Ls) (hgs : 0 < gs) (hPs : 0 < Ps) :
    Ps / (gs * Ls) * (1 - cosh (Ls / 2 / ell) / cosh (Ls / (2 * ell))) + Ps = Ps := by
  field_simp
  ring

/-- For the cold-end profile, the heat flow into the two leads, taken as twice the axial flow −gs·ell²·dθ/dx at x = Ls/2, equals Ps·tanh(v)/v. -/
theorem cold_end_heat_flow_into_leads (ell Ls gs Ps v : ℝ) (hell : 0 < ell) (hLs : 0 < Ls) (hgs : 0 < gs) (hPs : 0 < Ps)
    (ev : v = Ls / (2 * ell)) :
    (-2) * gs * ell ^ 2 * deriv (fun x ↦ Ps / (gs * Ls) * (1 - cosh (x / ell) / cosh (Ls / (2 * ell)))) (Ls / 2) = Ps * tanh v / v := by
  subst ev
  have hder : HasDerivAt (fun x ↦ Ps / (gs * Ls) * (1 - cosh (x / ell) / cosh (Ls / (2 * ell)))) _ (Ls / 2) :=
    ((((hasDerivAt_id' _).div_const ell).cosh.div_const (cosh (Ls / (2 * ell)))).const_sub 1).const_mul (Ps / (gs * Ls))
  rw [hder.deriv]
  rw [Real.tanh_eq_sinh_div_cosh]
  field_simp

/-- For the finite-conductance profile, the axial heat flow −gs·ell²·dθ/dx at x = Ls/2 equals the heat flow Gs·θ(Ls/2) through the lead. -/
theorem finite_conductance_profile_satisfies_end_condition (ell Ls gs Ps Gs : ℝ) (hell : 0 < ell) (hLs : 0 < Ls) (hgs : 0 < gs) (hPs : 0 < Ps)
    (hGs : 0 < Gs) :
    (-gs) * ell ^ 2 * deriv (fun x ↦ Ps / (gs * Ls) * (1 - cosh (x / ell) / (cosh (Ls / (2 * ell)) + gs * ell / Gs * sinh (Ls / (2 * ell))))) (Ls / 2) = Gs * (Ps / (gs * Ls) * (1 - cosh (Ls / 2 / ell) / (cosh (Ls / (2 * ell)) + gs * ell / Gs * sinh (Ls / (2 * ell))))) := by
  have hder : HasDerivAt (fun x ↦ Ps / (gs * Ls) * (1 - cosh (x / ell) / (cosh (Ls / (2 * ell)) + gs * ell / Gs * sinh (Ls / (2 * ell))))) _ (Ls / 2) :=
    ((((hasDerivAt_id' _).div_const ell).cosh.div_const (cosh (Ls / (2 * ell)) + gs * ell / Gs * sinh (Ls / (2 * ell)))).const_sub 1).const_mul (Ps / (gs * Ls))
  rw [hder.deriv]
  field_simp
  ring

end TemperatureProfileAndLeadLossesOf
